import Mathlib

/-!
# Node current of a subthreshold memory cell: midpoint, transconductance and values at the supply rails

A matched subthreshold memory cell has storage-node voltages V₁ and V₂, a constant supply V_DD and thermal voltage v_T = kT/q. The access transistors carry no current, and the n- and p-transistors share a current prefactor I₀ and a slope factor. The current I₁ leaving node 1 is taken to be

I₁/I₀ = exp(y/m)·[1 − exp(−x)] − exp((w − y)/m)·[1 − exp(−(w − x))].

Here m is the slope factor, w = V_DD/v_T, y = V₂/v_T and x = V₁/v_T. In the theorems m and w are positive, and x is replaced by w/2 (half the supply), 0 (ground) or w (the supply). The transconductance is g_m = ∂I₁/∂V₂ at the midpoint V₁ = V₂ = V_DD/2, so the derivative of I₁/I₀ with respect to y there is g_m·v_T/I₀.
-/

open Real

namespace NodeCurrentOfASubthresholdMemory

/-- The current leaving node 1 is zero when both node voltages equal half the supply. -/
theorem node_current_vanishes_at_midpoint (m w : ℝ) (hm : 0 < m) (hw : 0 < w) :
    exp (w / 2 / m) * (1 - exp (-(w / 2))) - exp ((w - w / 2) / m) * (1 - exp (-(w - w / 2))) = 0 := by
  ring

/-- With V₁ held at V_DD/2, the derivative of I₁/I₀ with respect to y at y = w/2, which is the scaled transconductance g_m·v_T/I₀, equals (2/m)·exp(w/(2m))·[1 − exp(−w/2)]. -/
theorem transconductance_at_midpoint (m w : ℝ) (hm : 0 < m) (hw : 0 < w) :
    deriv (fun y ↦ exp (y / m) * (1 - exp (-(w / 2))) - exp ((w - y) / m) * (1 - exp (-(w - w / 2)))) (w / 2) = 2 / m * exp (w / (2 * m)) * (1 - exp ((-w) / 2)) := by
  have hder : HasDerivAt (fun y ↦ exp (y / m) * (1 - exp (-(w / 2))) - exp ((w - y) / m) * (1 - exp (-(w - w / 2)))) _ (w / 2) :=
    (((hasDerivAt_id' _).div_const m).exp.mul_const (1 - exp (-(w / 2)))).fun_sub ((((hasDerivAt_id' _).const_sub w).div_const m).exp.mul_const (1 - exp (-(w - w / 2))))
  rw [hder.deriv]
  ring

/-- With node 1 at ground and node 2 at a positive voltage, I₁/I₀ equals −exp((w − y)/m)·[1 − exp(−w)]. -/
theorem node_current_at_ground (y m w : ℝ) (hy : 0 < y) (hm : 0 < m) (hw : 0 < w) :
    exp (y / m) * (1 - exp (-0)) - exp ((w - y) / m) * (1 - exp (-(w - 0))) = (-exp ((w - y) / m)) * (1 - exp (-w)) := by
  norm_num

/-- With node 1 at the supply voltage and node 2 at a positive voltage, I₁/I₀ equals exp(y/m)·[1 − exp(−w)]. -/
theorem node_current_at_supply (y m w : ℝ) (hy : 0 < y) (hm : 0 < m) (hw : 0 < w) :
    exp (y / m) * (1 - exp (-w)) - exp ((w - y) / m) * (1 - exp (-(w - w))) = exp (y / m) * (1 - exp (-w)) := by
  norm_num

end NodeCurrentOfASubthresholdMemory
